import Mathlib

/-!
# Roll moment on a pitched, spinning wafer: mean rate versus rate difference

A rigid wafer (radius Rs) spins at rate ww (or w2) above a pad turning at wp (or w1), anticlockwise positive. Om = (wp+ww)/2; De = wp−ww. In laboratory coordinates x, y centred under the wafer, the gap is h = h0+a·x; at the origin the pad slides along x at speed Vs. Incompressible Newtonian slurry of viscosity mu fills the gap. Lubrication theory applies, without wall slip, to first order in a. The gauge pressure p, zero at the rim, is a sliding part pslide plus a spin part; the roll moment is ∫y·p dA. Ua, Ub, Gp are corresponding components of pad velocity, wafer velocity and pressure gradient; hs is the local gap. Where time tt appears, xp and yp are wafer-fixed coordinates; elsewhere they are laboratory coordinates. A faulty wafer-frame derivation omits the Reynolds equation's squeeze term 12·mu·∂h/∂t.
-/

open Real

namespace RollMomentOnAPitchedSpinning

/-- At the height hs of the wafer face, the lubrication velocity profile equals the wafer velocity Ub, whatever the pressure gradient. -/
theorem velocity_profile_matches_wafer_at_top_of_gap (Ua Ub Gp mu hs : ℝ) (hmu : 0 < mu) (hhs : 0 < hs) :
    Ua + (Ub - Ua) * hs / hs + hs * (hs - hs) * Gp / (2 * mu) = Ub := by
  field_simp
  ring

/-- At a point fixed in the wafer, the gap changes at the rate −a·ww·(xp·sin(ww·tt) + yp·cos(ww·tt)). The bracket is the point's laboratory coordinate y. -/
theorem gap_rate_at_point_fixed_in_wafer (tt xp yp a ww h0 : ℝ) (hh0 : 0 < h0) :
    deriv (fun tt ↦ h0 + a * (xp * cos (ww * tt) - yp * sin (ww * tt))) tt = (-a) * ww * (xp * sin (ww * tt) + yp * cos (ww * tt)) := by
  have hder : HasDerivAt (fun tt ↦ h0 + a * (xp * cos (ww * tt) - yp * sin (ww * tt))) _ tt :=
    (((((hasDerivAt_id' _).const_mul ww).cos.const_mul xp).fun_sub (((hasDerivAt_id' _).const_mul ww).sin.const_mul yp)).const_mul a).const_add h0
  rw [hder.deriv]
  ring

/-- Adding the squeeze term −12·mu·a·ww·y to the wafer-frame source 6·mu·a·(Vs − De·y) of the Reynolds equation replaces the rate difference De by the sum of the rates, 2·Om. -/
theorem squeeze_term_turns_rate_difference_into_sum (y a ww wp mu Vs De Om : ℝ) (hmu : 0 < mu) (hVs : 0 < Vs) (eDe : De = wp - ww)
    (eOm : Om = (wp + ww) / 2) :
    6 * mu * a * (Vs - De * y) - 12 * mu * a * ww * y = 6 * mu * a * (Vs - 2 * Om * y) := by
  subst eOm eDe
  ring

/-- In the laboratory frame, 6·mu times the divergence of the gap times the summed wall velocities equals 6·mu·a·(Vs − 2·Om·y). The y-derivative in the divergence is entered as 0. -/
theorem laboratory_frame_reynolds_source (x y a ww wp h0 mu Vs Om : ℝ) (hh0 : 0 < h0) (hmu : 0 < mu) (hVs : 0 < Vs)
    (eOm : Om = (wp + ww) / 2) :
    6 * mu * (deriv (fun x ↦ (h0 + a * x) * (Vs - wp * y - ww * y)) x + 0) = 6 * mu * a * (Vs - 2 * Om * y) := by
  subst eOm
  have hder : HasDerivAt (fun x ↦ (h0 + a * x) * (Vs - wp * y - ww * y)) _ x :=
    (((hasDerivAt_id' _).const_mul a).const_add h0).mul_const (Vs - wp * y - ww * y)
  rw [hder.deriv]
  ring

/-- The spin part of the first-order pressure changes sign when the y coordinate is reversed. -/
theorem spin_pressure_odd_in_y (x yp a ww wp Rs h0 mu : ℝ) (hRs : 0 < Rs) (hh0 : 0 < h0) (hmu : 0 < mu) :
    3 * mu * ((wp + ww) / 2) * a / (2 * h0 ^ 3) * (-yp) * (Rs ^ 2 - x ^ 2 - (-yp) ^ 2) = -(3 * mu * ((wp + ww) / 2) * a / (2 * h0 ^ 3) * yp * (Rs ^ 2 - x ^ 2 - yp ^ 2)) := by
  ring

/-- The first-order pressure, the sum of the sliding and spin parts, is unchanged when the x coordinate is reversed. -/
theorem pressure_even_in_x (y xp a ww wp Rs h0 mu Vs : ℝ) (hRs : 0 < Rs) (hh0 : 0 < h0) (hmu : 0 < mu)
    (hVs : 0 < Vs) :
    (-3) * mu * Vs * a / (2 * h0 ^ 3) * (Rs ^ 2 - (-xp) ^ 2 - y ^ 2) + 3 * mu * ((wp + ww) / 2) * a / (2 * h0 ^ 3) * y * (Rs ^ 2 - (-xp) ^ 2 - y ^ 2) = (-3) * mu * Vs * a / (2 * h0 ^ 3) * (Rs ^ 2 - xp ^ 2 - y ^ 2) + 3 * mu * ((wp + ww) / 2) * a / (2 * h0 ^ 3) * y * (Rs ^ 2 - xp ^ 2 - y ^ 2) := by
  ring

/-- The roll moment π·mu·Om·a·Rs⁶/(8·h0³) minus the faulty value π·mu·De·a·Rs⁶/(16·h0³) equals π·mu·ww·a·Rs⁶/(8·h0³). -/
theorem roll_moment_missed_without_squeeze_term (a ww wp Rs h0 mu De Om : ℝ) (hRs : 0 < Rs) (hh0 : 0 < h0) (hmu : 0 < mu)
    (eDe : De = wp - ww) (eOm : Om = (wp + ww) / 2) :
    π * mu * Om * a * Rs ^ 6 / (8 * h0 ^ 3) - π * mu * De * a * Rs ^ 6 / (16 * h0 ^ 3) = π * mu * ww * a * Rs ^ 6 / (8 * h0 ^ 3) := by
  subst eOm eDe
  ring

/-- For positive pad and wafer rates, the ratio of the faulty roll moment to the correct one, each written without the common factor π·mu·a·Rs⁶/h0³, is (w1 − w2)/(w1 + w2). -/
theorem ratio_of_faulty_to_correct_roll_moment (w1 w2 : ℝ) (hw1 : 0 < w1) (hw2 : 0 < w2) :
    (w1 - w2) / 16 / ((w1 + w2) / 2 / 8) = (w1 - w2) / (w1 + w2) := by
  field_simp
  ring

/-- When the wafer turns at the rate −wp, equal and opposite to that of the pad, the first-order pressure reduces to its sliding part pslide. -/
theorem counter_rotation_leaves_only_sliding_pressure (x y a wp Rs h0 mu Vs pslide : ℝ) (hRs : 0 < Rs) (hh0 : 0 < h0) (hmu : 0 < mu)
    (hVs : 0 < Vs)
    (epslide : pslide = (-3) * mu * Vs * a / (2 * h0 ^ 3) * (Rs ^ 2 - x ^ 2 - y ^ 2)) :
    (-3) * mu * Vs * a / (2 * h0 ^ 3) * (Rs ^ 2 - x ^ 2 - y ^ 2) + 3 * mu * ((wp + (-wp)) / 2) * a / (2 * h0 ^ 3) * y * (Rs ^ 2 - x ^ 2 - y ^ 2) = pslide := by
  subst epslide
  ring

end RollMomentOnAPitchedSpinning
